import Mathlib

/-!
# Phonons at a plane interface between two solids

Phonons cross a plane interface between two isotropic solids, side 1 and side 2. In a Debye branch, w is the angular frequency and cs the sound speed, and (w/cs)³/(6π²) counts the states per volume up to w.

For a shear wave polarised parallel to a bonded interface and arriving from side 1, Z1 and Z2 are density times shear speed times the cosine of the angle to the normal on each side. Displacement and shear stress are continuous, and the incident amplitude is 1.

For the heat flux, Ta and Tb are absolute reservoir temperatures and d is a temperature step. The net flux from side 1 to side 2 is taken as the difference of the fourth powers of their temperatures, with the constant prefactor dropped. In a modified model this flux is multiplied by 1 + b·T₁, where T₁ is the temperature of side 1 and b a positive constant.
-/

open Real

namespace PhononsAtAPlaneInterfaceBetween

/-- For a Debye branch, the sound speed times the density of states per volume and per angular frequency equals w²/(2π²cs²). -/
theorem debye_speed_mul_density_of_states (w cs : ℝ) (hw : 0 < w) (hcs : 0 < cs) :
    cs * deriv (fun w ↦ (w / cs) ^ 3 / (6 * π ^ 2)) w = w ^ 2 / (2 * π ^ 2 * cs ^ 2) := by
  have hder : HasDerivAt (fun w ↦ (w / cs) ^ 3 / (6 * π ^ 2)) _ w :=
    (((hasDerivAt_id' _).div_const cs).fun_pow 3).div_const (6 * π ^ 2)
  rw [hder.deriv]
  grind

/-- The reflected amplitude (Z1 − Z2)/(Z1 + Z2), with a transmitted amplitude of 1 plus this value, satisfies the continuity of shear stress at the interface. -/
theorem shear_reflection_amplitude_satisfies_stress_continuity (Z1 Z2 : ℝ) (hZ1 : 0 < Z1) (hZ2 : 0 < Z2) :
    Z1 * (1 - (Z1 - Z2) / (Z1 + Z2)) = Z2 * (1 + (Z1 - Z2) / (Z1 + Z2)) := by
  field_simp
  ring

/-- One minus the square of the reflected amplitude, which is the transmitted energy fraction of the shear wave, equals 4·Z1·Z2/(Z1 + Z2)². -/
theorem shear_transmitted_fraction_eq (Z1 Z2 : ℝ) (hZ1 : 0 < Z1) (hZ2 : 0 < Z2) :
    1 - ((Z1 - Z2) / (Z1 + Z2)) ^ 2 = 4 * Z1 * Z2 / (Z1 + Z2) ^ 2 := by
  field_simp
  ring

/-- With side 2 held at Ta, the flux from side 1 to side 2 when side 1 is at Ta + d exceeds the flux from side 2 to side 1 when side 1 is at Ta − d by 12·Ta²·d² + 2·d⁴. -/
theorem flux_difference_for_warmer_and_colder_side_one (Ta d : ℝ) (hTa : 0 < Ta) (hd : 0 < d) :
    (Ta + d) ^ 4 - Ta ^ 4 - (Ta ^ 4 - (Ta - d) ^ 4) = 12 * Ta ^ 2 * d ^ 2 + 2 * d ^ 4 := by
  ring

/-- In the model with the factor 1 + b·T₁, the net fluxes from side 1 to side 2 before and after exchanging the reservoir temperatures Ta and Tb add up to b·(Ta − Tb)·(Ta⁴ − Tb⁴). -/
theorem sum_of_exchanged_fluxes_with_temperature_dependent_factor (Ta Tb b : ℝ) (hTa : 0 < Ta) (hTb : 0 < Tb) (hb : 0 < b) :
    (1 + b * Ta) * (Ta ^ 4 - Tb ^ 4) + (1 + b * Tb) * (Tb ^ 4 - Ta ^ 4) = b * (Ta - Tb) * (Ta ^ 4 - Tb ^ 4) := by
  ring

end PhononsAtAPlaneInterfaceBetween
